import Mathlib

/-!
# Incomplete donor ionisation in a Schottky contact

A metal contact on a uniformly doped n-type semiconductor has one donor level, at energy ΔE below the conduction-band edge and with degeneracy g. Donors and conduction band are in equilibrium, electrons obey Boltzmann statistics, and holes are left out. N_D is the donor density, N_c the effective density of states and n₁ = (N_c/g) exp(−ΔE/kT).

In the neutral bulk, fr is the ionised donor fraction and n₀ the free-electron density; r = N_D/n₁ and s = n₀/n₁. The upward band bending ψ, measured in volts from the bulk, enters as u = qψ/kT.

The barrier height from a 1/C² intercept, calculated for complete ionisation, needs the first-order correction kT·r. With N_c ∝ T^(3/2) and fixed N_D and ΔE, this is proportional to exp(a/t)/√t, where t is the absolute temperature T and a = ΔE/k.
-/

open Real

namespace IncompleteDonorIonisationInASchottky

/-- The ionised donor fraction 2/(1 + √(1 + 4r)) satisfies the neutrality condition of the bulk, r·fr² + fr = 1. -/
theorem ionised_fraction_satisfies_neutrality (r fr : ℝ) (hr : 0 < r) (efr : fr = 2 / (1 + √(1 + 4 * r))) :
    r * fr ^ 2 + fr = 1 := by
  subst efr
  grind

/-- The derivative of the integrated charge density with respect to the reduced band bending u is the local charge density in units of qN_D. This density is the ionised donor fraction 1/(1 + s·exp(−u)) minus the free-electron term exp(−u)/(1 + s). -/
theorem deriv_integrated_charge_eq_charge_density (u s : ℝ) (hu : 0 < u) (hs : 0 < s) :
    deriv (fun u ↦ u + log ((1 + s * exp (-u)) / (1 + s)) - (1 - exp (-u)) / (1 + s)) u = 1 / (1 + s * exp (-u)) - exp (-u) / (1 + s) := by
  have hder : HasDerivAt (fun u ↦ u + log ((1 + s * exp (-u)) / (1 + s)) - (1 - exp (-u)) / (1 + s)) _ u :=
    ((hasDerivAt_id' _).fun_add (((((hasDerivAt_id' _).fun_neg.exp.const_mul s).const_add 1).div_const (1 + s)).log (by positivity))).fun_sub (((hasDerivAt_id' _).fun_neg.exp.const_sub 1).div_const (1 + s))
  rw [hder.deriv]
  field_simp
  ring

/-- The logarithmic derivative of the first-order barrier correction with respect to temperature, d ln/d ln T, is −1/2 − ΔE/kT. -/
theorem log_deriv_first_order_correction_temperature (t a : ℝ) (ht : 0 < t) (ha : 0 < a) :
    t * deriv (fun t ↦ log (exp (a / t) / √t)) t = (-1) / 2 - a / t := by
  have hder : HasDerivAt (fun t ↦ log (exp (a / t) / √t)) _ t :=
    (((hasDerivAt_const _ a).fun_div (hasDerivAt_id' _) (by positivity)).exp.fun_div ((hasDerivAt_id' _).sqrt (by positivity)) (by positivity)).log (by positivity)
  rw [hder.deriv]
  field_simp
  rw [Real.sq_sqrt (by positivity)]
  ring

end IncompleteDonorIonisationInASchottky
